import Mathlib

/-!
# Sticking and loss of SiH₃ on a hydrogen-covered silicon surface

SiH₃ radicals strike a growing silicon film whose surface sites are either passivated by hydrogen or carry a dangling bond. An impact on a passivated site abstracts its hydrogen with probability a, leaving a dangling bond. An impact on a dangling bond sticks with probability b, giving a passivated site. Both probabilities are constant.

The dose x is the mean number of impacts per site since the start. The coverage is the fraction of sites with a dangling bond: th0 at zero dose, thx at dose x. Over all impacts, the sticking probability is b times the coverage, in the steady state a·b/(a + b). The loss probability counts abstraction and sticking together.

A cycle runs from one sticking event on a site to the next; z is the variable of the generating function of its number of impacts. With thermal hydrogen loss, kap is the loss rate per passivated site divided by the impact rate per site, and thK is the steady coverage.
-/

open Real

namespace StickingAndLossOfSihOn

/-- The exponential expression for the coverage satisfies the rate equation: its derivative with respect to dose is the abstraction term a·(1 − thx) minus the sticking term b·thx. -/
theorem coverage_satisfies_rate_equation (a b x th0 thx : ℝ) (ha : 0 < a) (hb : 0 < b) (hx : 0 < x) (hth0 : 0 < th0)
    (ethx : thx = a / (a + b) + (th0 - a / (a + b)) * exp ((-(a + b)) * x)) :
    deriv (fun x ↦ a / (a + b) + (th0 - a / (a + b)) * exp ((-(a + b)) * x)) x = a * (1 - thx) - b * thx := by
  subst ethx
  have hder : HasDerivAt (fun x ↦ a / (a + b) + (th0 - a / (a + b)) * exp ((-(a + b)) * x)) _ x :=
    (((hasDerivAt_id' _).const_mul (-(a + b))).exp.const_mul (th0 - a / (a + b))).const_add (a / (a + b))
  rw [hder.deriv]
  field_simp
  ring

/-- At zero dose, the exponential expression for the coverage equals the initial coverage th0. -/
theorem coverage_at_zero_dose (a b th0 : ℝ) (ha : 0 < a) (hb : 0 < b) (hth0 : 0 < th0) :
    a / (a + b) + (th0 - a / (a + b)) * exp ((-(a + b)) * 0) = th0 := by
  norm_num

/-- For the exponential coverage, the loss probability minus twice the sticking probability equals the derivative of the coverage with respect to dose. -/
theorem loss_minus_twice_sticking_eq_coverage_derivative (a b x th0 thx : ℝ) (ha : 0 < a) (hb : 0 < b) (hx : 0 < x) (hth0 : 0 < th0)
    (ethx : thx = a / (a + b) + (th0 - a / (a + b)) * exp ((-(a + b)) * x)) :
    a * (1 - thx) + b * thx - 2 * b * thx = deriv (fun x ↦ a / (a + b) + (th0 - a / (a + b)) * exp ((-(a + b)) * x)) x := by
  subst ethx
  have hder : HasDerivAt (fun x ↦ a / (a + b) + (th0 - a / (a + b)) * exp ((-(a + b)) * x)) _ x :=
    (((hasDerivAt_id' _).const_mul (-(a + b))).exp.const_mul (th0 - a / (a + b))).const_add (a / (a + b))
  rw [hder.deriv]
  field_simp
  ring

/-- The derivative at z = 1 of the generating function of the number of impacts in a cycle, which is the mean number, equals (a + b)/(a·b). -/
theorem mean_impacts_per_cycle (a b : ℝ) (ha : 0 < a) (hb : 0 < b) (hne : 1 - (1 - b) * 1 ≠ 0)
    (hne1 : 1 - (1 - a) * 1 ≠ 0) :
    deriv (fun z ↦ a * z / (1 - (1 - a) * z) * b * z / (1 - (1 - b) * z)) 1 = (a + b) / (a * b) := by
  have hder : HasDerivAt (fun z ↦ a * z / (1 - (1 - a) * z) * b * z / (1 - (1 - b) * z)) _ 1 :=
    (((((hasDerivAt_id' _).const_mul a).fun_div (((hasDerivAt_id' _).const_mul (1 - a)).const_sub 1) (by positivity)).mul_const b).fun_mul (hasDerivAt_id' _)).fun_div (((hasDerivAt_id' _).const_mul (1 - b)).const_sub 1) (by positivity)
  rw [hder.deriv]
  grind

/-- With thermal hydrogen loss, the coverage (a + kap)/(a + b + kap) makes the creation of dangling bonds by abstraction and thermal loss equal to their removal by sticking. -/
theorem steady_balance_with_thermal_loss (a b kap thK : ℝ) (ha : 0 < a) (hb : 0 < b) (hkap : 0 < kap)
    (ethK : thK = (a + kap) / (a + b + kap)) :
    (a + kap) * (1 - thK) = b * thK := by
  subst ethK
  field_simp
  ring

/-- At the steady coverage with thermal hydrogen loss, the loss probability equals twice the sticking probability minus kap·(1 − thK). -/
theorem loss_probability_with_thermal_loss (a b kap thK : ℝ) (ha : 0 < a) (hb : 0 < b) (hkap : 0 < kap)
    (ethK : thK = (a + kap) / (a + b + kap)) :
    a * (1 - thK) + b * thK = 2 * b * thK - kap * (1 - thK) := by
  subst ethK
  field_simp
  ring

/-- The logarithmic derivative of the steady sticking probability with respect to ln a, at fixed b, equals the steady fraction of passivated sites, 1 − a/(a + b). -/
theorem sticking_sensitivity_to_abstraction (a b : ℝ) (ha : 0 < a) (hb : 0 < b) :
    a * deriv (fun a ↦ log (a * b / (a + b))) a = 1 - a / (a + b) := by
  have hder : HasDerivAt (fun a ↦ log (a * b / (a + b))) _ a :=
    (((hasDerivAt_id' _).mul_const b).fun_div ((hasDerivAt_id' _).add_const b) (by positivity)).log (by positivity)
  rw [hder.deriv]
  field_simp

/-- The logarithmic derivative of the steady sticking probability with respect to ln b, at fixed a, equals the steady dangling-bond coverage a/(a + b). -/
theorem sticking_sensitivity_to_dangling_bond_reactivity (a b : ℝ) (ha : 0 < a) (hb : 0 < b) :
    b * deriv (fun b ↦ log (a * b / (a + b))) b = a / (a + b) := by
  have hder : HasDerivAt (fun b ↦ log (a * b / (a + b))) _ b :=
    (((hasDerivAt_id' _).const_mul a).fun_div ((hasDerivAt_id' _).const_add a) (by positivity)).log (by positivity)
  rw [hder.deriv]
  field_simp
  ring

end StickingAndLossOfSihOn
